import Mathlib

/-!
# Two algebraic steps for the entropy left after code-offset correction of biased bits

An SRAM array powers up into ns independent bits. Each takes its likelier value with probability z and the other with probability 1 − z, so its min-entropy is hs = −log₂ z bits. The bitwise sum modulo 2 of this response and an independent, uniformly random codeword is published. The code is binary and linear, with length ns and dimension ks.

The average min-entropy left in the response lies between the guarantee ks − ns(1 − hs) and the upper bound ks·hs. For a repetition code of odd length r, the best guess of the response fails with probability at most (4z(1 − z))^(r/2)/2. These bounds are taken as given. The theorems are algebraic identities for expressions in them, with ns, ks, hs and z treated as positive real numbers.
-/

open Real

namespace TwoAlgebraicStepsForTheEntropy

/-- The upper bound ks·hs minus the guarantee ks − ns(1 − hs) equals the number of redundant bits, ns − ks, times the min-entropy deficit per bit, 1 − hs. -/
theorem upper_bound_minus_guarantee_eq_redundancy_mul_deficit (ns ks hs : ℝ) (hns : 0 < ns) (hks : 0 < ks) (hhs : 0 < hs) :
    ks * hs - (ks - ns * (1 - hs)) = (ns - ks) * (1 - hs) := by
  ring

/-- Four times the product of the probabilities z and 1 − z of a bit's two values equals one minus the square of their difference. -/
theorem four_mul_bit_probabilities_eq_one_sub_sq_difference (z : ℝ) (hz : 0 < z) :
    4 * z * (1 - z) = 1 - (z - (1 - z)) ^ 2 := by
  ring

end TwoAlgebraicStepsForTheEntropy
